import Mathlib

/-!
# Bulk modulus of a pad filled with gas-filled microballoons

A pad consists of thin-shelled, gas-filled microballoons in an incompressible, isotropic, linearly elastic matrix of shear modulus G. It is modelled as one balloon inside a concentric matrix layer, under a small pressure change. The balloon, shell included, occupies the volume fraction p.

The gas is ideal, sealed in and isothermal: at volume v its pressure is C/v, with C constant. At distance r from the centre, incompressibility gives the radial matrix displacement u = A/r², with constant amplitude A (positive for expansion). The radial strain is du/dr and the tangential strain is A/r³. Stresses are increments from a uniformly pressurised state, with tension positive.

Ki is the balloon stiffness, gas and shell together: the radial stress at its surface divided by its volume strain. In this model the pad's bulk modulus is K = (Ki + 4G(1 − p)/3)/p.
-/

open Real

namespace BulkModulusOfAPadFilled

/-- For an ideal gas at constant temperature, with pressure P = C/v, the bulk modulus −v·dP/dv equals the pressure C/v. -/
theorem isothermal_gas_bulk_modulus_eq_pressure (v C : ℝ) (hv : 0 < v) (hC : 0 < C) :
    (-v) * deriv (fun v ↦ C / v) v = C / v := by
  have hder : HasDerivAt (fun v ↦ C / v) _ v :=
    (hasDerivAt_const _ C).fun_div (hasDerivAt_id' _) (by positivity)
  rw [hder.deriv]
  field_simp
  ring

/-- The radial stress σ_rr = −4GA/r³ satisfies the radial equilibrium equation dσ_rr/dr + 2(σ_rr − σ_θθ)/r = 0, where the difference between radial and tangential stress is σ_rr − σ_θθ = 2G(du/dr − A/r³) with u = A/r². -/
theorem matrix_radial_stress_satisfies_equilibrium (r A G : ℝ) (hr : 0 < r) (hA : 0 < A) (hG : 0 < G) :
    deriv (fun r ↦ (-4) * G * A / r ^ 3) r + 2 * (2 * G * (deriv (fun r ↦ A / r ^ 2) r - A / r ^ 3)) / r = 0 := by
  have hder1 : HasDerivAt (fun r ↦ (-4) * G * A / r ^ 3) _ r :=
    (hasDerivAt_const _ ((-4) * G * A)).fun_div ((hasDerivAt_id' _).fun_pow 3) (by positivity)
  have hder2 : HasDerivAt (fun r ↦ A / r ^ 2) _ r :=
    (hasDerivAt_const _ A).fun_div ((hasDerivAt_id' _).fun_pow 2) (by positivity)
  rw [hder1.deriv, hder2.deriv]
  field_simp
  ring

/-- At fixed Ki and G, the derivative of the pad's bulk modulus K = (Ki + 4G(1 − p)/3)/p with respect to the balloon fraction p is −(Ki + 4G/3)/p². -/
theorem bulk_modulus_deriv_wrt_balloon_fraction (G Ki p : ℝ) (hG : 0 < G) (hKi : 0 < Ki) (hp : 0 < p) :
    deriv (fun p ↦ (Ki + 4 * G * (1 - p) / 3) / p) p = (-(Ki + 4 * G / 3)) / p ^ 2 := by
  have hder : HasDerivAt (fun p ↦ (Ki + 4 * G * (1 - p) / 3) / p) _ p :=
    (((((hasDerivAt_id' _).const_sub 1).const_mul (4 * G)).div_const 3).const_add Ki).fun_div (hasDerivAt_id' _) (by positivity)
  rw [hder.deriv]
  ring

end BulkModulusOfAPadFilled
